import Mathlib

/-!
# Phase response of a silicon fin array to fin height and fill fraction

Light falls from air at normal incidence on silicon fins with air-filled trenches. The pitch is small compared with the fin height, and the height is small compared with the wavelength λ. The array is modelled as a homogeneous layer whose permittivity depends on the polarisation. Here er is the relative permittivity of lossless silicon, and u is the fill fraction, fin width divided by pitch. To first order in the height h, the reflection phase relative to an unetched pad level with the fin tops is 4πh/λ times the phase factor (er − layer permittivity)/(er − 1). The phase factor is 1 − u for the field along the fins and g = (1 − u)/(1 − u + u/er) for the field across them. The derivative of g with respect to u is −1/(er (1 − u + u/er)²).
-/

open Real

namespace PhaseResponseOfASiliconFin

/-- For the electric field along the fins, with layer permittivity u·er + 1 − u, the phase factor equals 1 − u, the air fraction of the array. -/
theorem phase_factor_field_along_fins (er u : ℝ) (her : 0 < er) (hu : 0 < u) (hne : er - 1 ≠ 0) :
    (er - (u * er + 1 - u)) / (er - 1) = 1 - u := by
  field_simp
  ring

/-- For the electric field across the fins, with layer permittivity 1/(u/er + 1 − u), the phase factor equals (1 − u)/(1 − u + u/er). -/
theorem phase_factor_field_across_fins (er u : ℝ) (her : 0 < er) (hu : 0 < u) (hne : er - 1 ≠ 0) (hne1 : u / er + 1 - u ≠ 0)
    (hne2 : 1 - u + u / er ≠ 0) :
    (er - 1 / (u / er + 1 - u)) / (er - 1) = (1 - u) / (1 - u + u / er) := by
  grind

/-- The expression g − (1 − u)/(er (1 − u + u/er)²) equals (1 − 1/er)g². It is the determinant of the matrix of derivatives of the two phases with respect to h/h₀ and u at the nominal height h₀, after the common factor 4πh₀/λ is taken out of the matrix. -/
theorem height_fill_determinant_eq (er u : ℝ) (her : 0 < er) (hu : 0 < u) (hne : 1 - u + u / er ≠ 0)
    (hne1 : er * (1 - u + u / er) ^ 2 ≠ 0) :
    (1 - u) / (1 - u + u / er) - (1 - u) / (er * (1 - u + u / er) ^ 2) = (1 - 1 / er) * ((1 - u) / (1 - u + u / er)) ^ 2 := by
  field_simp
  ring

end PhaseResponseOfASiliconFin
